import Mathlib

/-!
# Temperature of a heated solid whose thermal conductivity falls as 1/T

A homogeneous, isotropic solid obeys Fourier's law with conductivity k(T) = kb·Tb/T, where T is the absolute temperature, Tb the heat-sink temperature and kb the conductivity at Tb. The heating is prescribed, with total power Pw. The Kirchhoff variable θ = Tb·ln(T/Tb) gives T = Tb·exp(θ/Tb); in the steady state θ equals the rise calculated with constant conductivity kb.

For a point source on the otherwise insulated surface of a half-space, this rise is Pw/(2π·kb·Tb⁰·r) = Pw/(2π·kb·r), with r the distance from the source. For a source of fixed shape, the rise at the hottest point is Rv·Pw, with Rv the constant-conductivity thermal resistance.

For transients, tv is time, Cv the constant heat capacity per volume and D = k(T)/Cv the diffusivity; x is the coefficient in a trial time course θ = x·tv². All variables are positive.
-/

open Real

namespace TemperatureOfAHeatedSolidWhose

/-- The steady peak temperature Tp = Tb·exp(Rv·Pw/Tb) has the derivative Rv·Tp/Tb with respect to the power Pw. -/
theorem peak_temperature_slope_with_power (Tb Pw Rv : ℝ) (hTb : 0 < Tb) (hPw : 0 < Pw) (hRv : 0 < Rv) :
    deriv (fun Pw ↦ Tb * exp (Rv * Pw / Tb)) Pw = Rv * (Tb * exp (Rv * Pw / Tb)) / Tb := by
  have hder : HasDerivAt (fun Pw ↦ Tb * exp (Rv * Pw / Tb)) _ Pw :=
    (((hasDerivAt_id' _).const_mul Rv).div_const Tb).exp.const_mul Tb
  rw [hder.deriv]
  ring

/-- For the profile T(r) = Tb·exp(Pw/(2π·kb·Tb·r)), the outward heat flow −2π·r²·k(T)·dT/dr through a hemisphere of any radius r equals the power Pw. -/
theorem point_source_heat_flow_through_hemisphere_eq_power (r Tb kb Pw : ℝ) (hr : 0 < r) (hTb : 0 < Tb) (hkb : 0 < kb) (hPw : 0 < Pw) :
    (-2) * π * r ^ 2 * kb * Tb / (Tb * exp (Pw / (2 * π * kb * Tb * r))) * deriv (fun r ↦ Tb * exp (Pw / (2 * π * kb * Tb * r))) r = Pw := by
  have hder : HasDerivAt (fun r ↦ Tb * exp (Pw / (2 * π * kb * Tb * r))) _ r :=
    ((hasDerivAt_const _ Pw).fun_div ((hasDerivAt_id' _).const_mul (2 * π * kb * Tb)) (by positivity)).exp.const_mul Tb
  rw [hder.deriv]
  field_simp
  ring

/-- For the time course θ = x·tv² and T = Tb·exp(θ/Tb), the rate of heat storage per volume Cv·dT/dtv equals kb·(dθ/dtv)/D, with the diffusivity D = k(T)/Cv taken at the instantaneous temperature. -/
theorem heat_storage_rate_in_kirchhoff_variable_for_quadratic_time_course (x Tb kb tv Cv : ℝ) (hx : 0 < x) (hTb : 0 < Tb) (hkb : 0 < kb) (htv : 0 < tv)
    (hCv : 0 < Cv) :
    Cv * deriv (fun tv ↦ Tb * exp (x * tv ^ 2 / Tb)) tv = kb * deriv (fun tv ↦ x * tv ^ 2) tv / (kb * Tb / (Tb * exp (x * tv ^ 2 / Tb)) / Cv) := by
  have hder1 : HasDerivAt (fun tv ↦ Tb * exp (x * tv ^ 2 / Tb)) _ tv :=
    ((((hasDerivAt_id' _).fun_pow 2).const_mul x).div_const Tb).exp.const_mul Tb
  have hder2 : HasDerivAt (fun tv ↦ x * tv ^ 2) _ tv :=
    ((hasDerivAt_id' _).fun_pow 2).const_mul x
  rw [hder1.deriv, hder2.deriv]
  field_simp

end TemperatureOfAHeatedSolidWhose
